import Mathlib

/-!
# Elementary parts of the exchange integral for two donors with unequal radii

Two donors a distance R apart in a uniform dielectric have isotropic 1s envelopes with decay constants ζ(1±δ); electrons repel through C/r₁₂. With p = ζR and q = δp, Neumann's expansion gives the exchange integral K = Cζ(1−δ²)³[I₀(p) + q²I₂(p) + O(q⁴)]. The orders l = 0, 2 contribute to I₀, and l = 0, 1, 2, 3 to I₂.

Writing the Legendre functions as Qₗ = PₗQ₀ − Vₗ, with polynomials Vₗ, splits each radial integral into a Q₀ integral minus an elementary Vₗ integral. The elementary parts, those without γ + ln p (γ is Euler's constant) or exponential integrals, are e^(−2p) times polynomials in 1/p, taken here as given. The theorems check the algebra of combining them. The symbols el0 and el2 denote the coefficients of e^(−2p) in the elementary parts of I₀ and I₂.
-/

open Real

namespace ElementaryPartsOfTheExchangeIntegral

/-- For p > 0, take 8/15 of the polynomial from the Q₀ integrals at zeroth order, subtract the polynomial from the Vₗ integrals, and multiply by p⁵/2. The result is el0 = 5/8 − 23p/20 − 3p²/5 − p³/15, the polynomial in Sugiura's equal-radius integral I₀. -/
theorem elementary_part_of_zeroth_order_exchange (p el0 : ℝ) (hp : 0 < p) (eel0 : el0 = 5 / 8 - 23 * p / 20 - 3 * p ^ 2 / 5 - p ^ 3 / 15) :
    p ^ 5 / 2 * (8 / 15 * ((-3) * (1 / p) ^ 3 / 2 - 27 * (1 / p) ^ 4 / 8 + 45 * (1 / p) ^ 5 / 16) - (2 * (1 / p) ^ 2 / 15 + 2 * (1 / p) ^ 3 / 5 + (1 / p) ^ 4 / 2 + (1 / p) ^ 5 / 4)) = el0 := by
  subst eel0
  field_simp
  ring

/-- For p > 0, take 8/105 of the polynomial from the Q₀ integrals at order q², subtract the polynomial from the Vₗ integrals, and multiply by p⁵/2. The result is el2 = −(16p³ + 168p² + 678p + 951)/420 − 132/(35p), the coefficient of e^(−2p) in the elementary part of I₂. -/
theorem elementary_part_of_second_order_exchange (p el2 : ℝ) (hp : 0 < p)
    (eel2 : el2 = (-(16 * p ^ 3 + 168 * p ^ 2 + 678 * p + 951)) / 420 - 132 / (35 * p)) :
    p ^ 5 / 2 * (8 / 105 * ((-7) * (1 / p) ^ 3 / 2 - 153 * (1 / p) ^ 4 / 8 - 253 * (1 / p) ^ 5 / 16 - 51 * (1 / p) ^ 6 + 24 * (1 / p) ^ 7) - (8 * (1 / p) ^ 2 + 56 * (1 / p) ^ 3 + 186 * (1 / p) ^ 4 + 349 * (1 / p) ^ 5 + 384 * (1 / p) ^ 6 + 192 * (1 / p) ^ 7) / 105) = el2 := by
  subst eel2
  field_simp
  ring

end ElementaryPartsOfTheExchangeIntegral
